import Mathlib

/-!
# Evaporation of a binary melt into vacuum: chemical potentials and change of composition

A melt of elements A and B evaporates into vacuum at fixed temperature T; th is kT, with k Boltzmann's constant. The equilibrium vapour is an ideal monatomic gas: Ps is the partial pressure of A, and qa the vapour pressure of pure liquid A. The melt is a regular solution of na atoms of A and nb atoms of B with constant interaction energy ws. Its Gibbs energy of mixing is th·(na·ln(na/(na+nb)) + nb·ln(nb/(na+nb))) + ws·na·nb/(na+nb). The mole fraction of A in the melt is x. The fluxes ja and jb count atoms of A and B emitted per unit area and time, and the factor Ks is defined by ja/jb = Ks·x/(1−x). The melt is well mixed and not replenished, and no emitted atom returns; area is its surface area and t is time.
-/

open Real

namespace EvaporationOfABinaryMeltInto

/-- The term th·ln(Ps/qa), the chemical potential of A in the ideal vapour measured from its value at qa, has derivative th/Ps with respect to the partial pressure Ps. -/
theorem vapour_chemical_potential_pressure_derivative (th qa Ps : ℝ) (hth : 0 < th) (hqa : 0 < qa) (hPs : 0 < Ps) :
    deriv (fun Ps ↦ th * log (Ps / qa)) Ps = th / Ps := by
  have hder : HasDerivAt (fun Ps ↦ th * log (Ps / qa)) _ Ps :=
    (((hasDerivAt_id' _).div_const qa).log (by positivity)).const_mul th
  rw [hder.deriv]
  field_simp

/-- The fraction of A among the emitted atoms, Ks·x/(1−x+Ks·x), minus its fraction x in the melt equals (Ks−1)·x·(1−x)/(1−x+Ks·x). -/
theorem emitted_fraction_minus_melt_fraction (Ks x : ℝ) (hKs : 0 < Ks) (hx : 0 < x) (hne : 1 - x + Ks * x ≠ 0) :
    Ks * x / (1 - x + Ks * x) - x = (Ks - 1) * x * (1 - x) / (1 - x + Ks * x) := by
  field_simp
  ring

/-- For a melt that starts with na and nb atoms and loses them at constant fluxes ja and jb, the time derivative of the mole fraction of A at t = 0 is −area·(ja+jb)/(na+nb) times the difference between the emitted fraction ja/(ja+jb) and the melt fraction na/(na+nb). -/
theorem initial_rate_of_change_of_melt_fraction (na nb ja jb area : ℝ) (hna : 0 < na) (hnb : 0 < nb) (hja : 0 < ja) (hjb : 0 < jb)
    (harea : 0 < area) (hne : na + nb - area * (ja + jb) * 0 ≠ 0) :
    deriv (fun t ↦ (na - area * ja * t) / (na + nb - area * (ja + jb) * t)) 0 = (-area) * (ja + jb) / (na + nb) * (ja / (ja + jb) - na / (na + nb)) := by
  have hder : HasDerivAt (fun t ↦ (na - area * ja * t) / (na + nb - area * (ja + jb) * t)) _ 0 :=
    (((hasDerivAt_id' _).const_mul (area * ja)).const_sub na).fun_div (((hasDerivAt_id' _).const_mul (area * (ja + jb))).const_sub (na + nb)) (by positivity)
  rw [hder.deriv]
  field_simp
  ring

end EvaporationOfABinaryMeltInto
